import Mathlib

/-!
# Oxide growth on silicon carbide: diffusion and interface reaction in series

A plane, initially bare silicon carbide face oxidises in dry oxygen: SiC + 3/2 O₂ → SiO₂ + CO. O₂ diffuses with uniform flux through oxide of thickness x (diffusion coefficient Ds) and reacts at the interface by a first-order reaction (rate constant ks). Parameters are constant; CO and the reverse reaction are neglected.

Cg and Ci are the O₂ concentrations at the outer surface and the interface. Ng is the number of O₂ molecules consumed per oxide volume, so the growth rate is flux/Ng. B = 2·Ds·Cg/Ng is the parabolic constant. For face 1, a trench sidewall, A1 is the length 2·Ds/ks, S1 = √(A1²/4 + B·t), and X1 = S1 − A1/2 is the oxide thickness at time t.

With an additional surface entry step, hg is its transfer coefficient and Cg denotes the equilibrium O₂ concentration just inside the oxide.
-/

open Real

namespace OxideGrowthOnSiliconCarbideDiffusion

/-- At the interface concentration Ci = Cg·Ds/(Ds + ks·x), the diffusive O₂ flux through the oxide equals the flux consumed by the interface reaction. -/
theorem interface_concentration_balances_fluxes (x Ds ks Cg Ci : ℝ) (hx : 0 < x) (hDs : 0 < Ds) (hks : 0 < ks) (hCg : 0 < Cg)
    (eCi : Ci = Cg * Ds / (Ds + ks * x)) :
    Ds * (Cg - Ci) / x = ks * Ci := by
  subst eCi
  field_simp
  ring

/-- With Ci = Cg·Ds/(Ds + ks·x), the growth rate ks·Ci/Ng equals B/(A + 2x), where B = 2·Ds·Cg/Ng and A = 2·Ds/ks. -/
theorem growth_rate_has_linear_parabolic_form (x Ds ks Cg Ng Ci : ℝ) (hx : 0 < x) (hDs : 0 < Ds) (hks : 0 < ks) (hCg : 0 < Cg)
    (hNg : 0 < Ng) (eCi : Ci = Cg * Ds / (Ds + ks * x)) :
    ks * Ci / Ng = 2 * Ds * Cg / Ng / (2 * Ds / ks + 2 * x) := by
  subst eCi
  field_simp

/-- For t > 0, the time derivative of the sidewall oxide thickness X1 = √(A1²/4 + B·t) − A1/2 equals B/(A1 + 2·X1). -/
theorem sidewall_thickness_satisfies_growth_equation (A1 B t S1 X1 : ℝ) (hA1 : 0 < A1) (hB : 0 < B) (ht : 0 < t) (hne : A1 + 2 * X1 ≠ 0)
    (eS1 : S1 = √(A1 ^ 2 / 4 + B * t)) (eX1 : X1 = S1 - A1 / 2) :
    deriv (fun t ↦ √(A1 ^ 2 / 4 + B * t) - A1 / 2) t = B / (A1 + 2 * X1) := by
  subst eX1 eS1
  have hder : HasDerivAt (fun t ↦ √(A1 ^ 2 / 4 + B * t) - A1 / 2) _ t :=
    ((((hasDerivAt_id' _).const_mul B).const_add (A1 ^ 2 / 4)).sqrt (by positivity)).sub_const (A1 / 2)
  rw [hder.deriv]
  ring

/-- The O₂ flux through the series resistances of surface entry, diffusion and reaction, Cg/(1/hg + x/Ds + 1/ks), equals 2·Ds·Cg/(A′ + 2x), where A′ = 2·Ds·(1/ks + 1/hg). -/
theorem flux_with_surface_step_has_linear_parabolic_form (x Ds ks Cg hg : ℝ) (hx : 0 < x) (hDs : 0 < Ds) (hks : 0 < ks) (hCg : 0 < Cg)
    (hhg : 0 < hg) :
    Cg / (1 / hg + x / Ds + 1 / ks) = 2 * Ds * Cg / (2 * Ds * (1 / ks + 1 / hg) + 2 * x) := by
  field_simp
  ring

end OxideGrowthOnSiliconCarbideDiffusion
